import Mathlib

/-!
# Germanium condensation in an oxidised SiGe nanowire

A cylindrical SiGe wire of fixed length is oxidised: silicon becomes a concentric SiO₂ shell, all germanium stays in the core, and atomic volumes are fixed and additive. xa and xb are the core's initial and final mean Ge atom fractions, kk the Ge/Si atomic volume ratio, rr the oxide volume per silicon volume consumed.

For enrichment and remaining silicon (equal atomic volumes), Ra is the initial radius and rho the current core radius, giving the Ge fraction xa·Ra²/rho².

In the boundary condition, rho is distance from the axis, tt time, Dd the interdiffusion coefficient, and aa the rate at which the squared core radius falls from 4.

For the oxide layer, Ra is instead the final core radius and aa the core radius when the layer formed; moving radially, it ends at squared radius aa² + (rr−1)(aa²−Ra²).
-/

open Real

namespace GermaniumCondensationInAnOxidisedSige

/-- The derivative of the mean Ge fraction xa·Ra²/rho² with respect to the core radius rho is −2·xa·Ra²/rho³. -/
theorem ge_fraction_deriv_core_radius (Ra rho xa : ℝ) (hRa : 0 < Ra) (hrho : 0 < rho) (hxa : 0 < xa) :
    deriv (fun rho ↦ xa * Ra ^ 2 / rho ^ 2) rho = (-2) * xa * Ra ^ 2 / rho ^ 3 := by
  have hder : HasDerivAt (fun rho ↦ xa * Ra ^ 2 / rho ^ 2) _ rho :=
    (hasDerivAt_const _ (xa * Ra ^ 2)).fun_div ((hasDerivAt_id' _).fun_pow 2) (by positivity)
  rw [hder.deriv]
  field_simp
  ring

/-- The Si fraction of the core, 1 − xa·Ra²/rho², times the squared core radius equals rho² − xa·Ra². -/
theorem remaining_silicon_in_terms_of_core_radius (Ra rho xa : ℝ) (hRa : 0 < Ra) (hrho : 0 < rho) (hxa : 0 < xa) :
    (1 - xa * Ra ^ 2 / rho ^ 2) * rho ^ 2 = rho ^ 2 - xa * Ra ^ 2 := by
  field_simp

/-- The fraction of silicon oxidised, written as one minus the quotient of the final and initial Si/Ge atom ratios, equals (xb − xa)/(xb·(1 − xa)). -/
theorem oxidised_silicon_fraction_from_compositions (xa xb : ℝ) (hxa : 0 < xa) (hxb : 0 < xb) (hne : (1 - xa) / xa ≠ 0)
    (hne1 : xb * (1 - xa) ≠ 0) :
    1 - (1 - xb) / xb / ((1 - xa) / xa) = (xb - xa) / (xb * (1 - xa)) := by
  grind

/-- For a core of radius R = √(4 − aa·tt), with 4 − aa·tt > 0, the example Ge profile c = exp(aa·rho²/(4·Dd·R²))/R² satisfies the boundary condition for complete Ge rejection, Dd·∂c/∂rho = −c_s·dR/dtt at rho = R. Here c_s = exp(aa/(4·Dd))/R² is the surface value of the profile. -/
theorem example_profile_satisfies_rejection_boundary_condition (Dd aa tt : ℝ) (hDd : 0 < Dd) (haa : 0 < aa) (htt : 0 < tt) (hne : 4 - aa * tt ≠ 0)
    (hne1 : 4 * Dd * (4 - aa * tt) ≠ 0) :
    Dd * deriv (fun rho ↦ exp (aa * rho ^ 2 / (4 * Dd * (4 - aa * tt))) / (4 - aa * tt)) (√(4 - aa * tt)) = (-exp (aa / (4 * Dd))) / (4 - aa * tt) * deriv (fun tt ↦ √(4 - aa * tt)) tt := by
  have hder1 : HasDerivAt (fun rho ↦ exp (aa * rho ^ 2 / (4 * Dd * (4 - aa * tt))) / (4 - aa * tt)) _ (√(4 - aa * tt)) :=
    ((((hasDerivAt_id' _).fun_pow 2).const_mul aa).div_const (4 * Dd * (4 - aa * tt))).exp.div_const (4 - aa * tt)
  have hder2 : HasDerivAt (fun tt ↦ √(4 - aa * tt)) _ tt :=
    (((hasDerivAt_id' _).const_mul aa).const_sub 4).sqrt hne
  rw [hder1.deriv, hder2.deriv]
  grind

/-- The squared circumferential stretch of an oxide layer, its final squared radius divided by its squared radius aa² at formation, equals rr − (rr − 1)·Ra²/aa², where Ra is the final core radius. -/
theorem oxide_layer_squared_stretch (Ra aa rr : ℝ) (hRa : 0 < Ra) (haa : 0 < aa) (hrr : 0 < rr) :
    (aa ^ 2 + (rr - 1) * (aa ^ 2 - Ra ^ 2)) / aa ^ 2 = rr - (rr - 1) * Ra ^ 2 / aa ^ 2 := by
  field_simp
  ring

/-- With the Ge volume fraction at atom fraction x given by kk·x/(1 − x + kk·x), the ratio of the initial to the final volume fraction equals (xa/xb)·(1 + (kk − 1)·xb)/(1 + (kk − 1)·xa). -/
theorem ge_volume_fraction_ratio_from_atom_fractions (kk xa xb : ℝ) (hkk : 0 < kk) (hxa : 0 < xa) (hxb : 0 < xb)
    (hne : kk * xb / (1 - xb + kk * xb) ≠ 0) (hne1 : 1 - xa + kk * xa ≠ 0)
    (hne2 : 1 - xb + kk * xb ≠ 0) (hne3 : 1 + (kk - 1) * xa ≠ 0) :
    kk * xa / (1 - xa + kk * xa) / (kk * xb / (1 - xb + kk * xb)) = xa / xb * (1 + (kk - 1) * xb) / (1 + (kk - 1) * xa) := by
  grind

end GermaniumCondensationInAnOxidisedSige
